import Mathlib

/-!
# Stresses and transformed zone under an indenter in the expanding-cavity model

An indenter is modelled as a hydrostatic core in an isotropic solid, surrounded by a plastic shell out to radius c and an elastic region beyond. The stress field is spherically symmetric, with equal hoop stresses and tension positive. The solid is linearly elastic with shear modulus G, then flows at constant yield stress Y.

At distance r from the centre, ug = B·r + A/r² is the general elastic radial displacement, with coefficients B and A; ue = A/r² is the displacement for B = 0. The radial and hoop stresses are srE and stE in the elastic region, srP and stP in the plastic shell. Pressure is minus the mean normal stress. Material transforms where the pressure is at least P, without strain or change in Y. The transformed zone has radius c·exp(−P/(2Y)) if this exceeds the core radius.
-/

open Real

namespace StressesAndTransformedZoneUnderAn

/-- For the displacement A/r², the hoop stress exceeds the radial stress by 6GA/r³. -/
theorem elastic_hoop_sub_radial_stress (r G A srE ue stE : ℝ) (hr : 0 < r) (hG : 0 < G) (hA : 0 < A)
    (esrE : srE = 2 * G * deriv (fun r ↦ A / r ^ 2) r) (eue : ue = A / r ^ 2)
    (estE : stE = 2 * G * ue / r) :
    stE - srE = 6 * G * A / r ^ 3 := by
  subst estE eue esrE
  have hder : HasDerivAt (fun r ↦ A / r ^ 2) _ r :=
    (hasDerivAt_const _ A).fun_div ((hasDerivAt_id' _).fun_pow 2) (by positivity)
  rw [hder.deriv]
  field_simp
  ring

/-- With A = Y·c³/(6G), the elastic hoop stress at the plastic radius c is Y/3. -/
theorem elastic_hoop_stress_at_plastic_radius (c Y G : ℝ) (hc : 0 < c) (hY : 0 < Y) (hG : 0 < G) :
    2 * G * (Y * c ^ 3 / (6 * G) / c ^ 2) / c = Y / 3 := by
  field_simp
  ring

/-- The radial stress −2Y/3 − 2Y·ln(c/r) and the hoop stress Y/3 − 2Y·ln(c/r) satisfy the equation of radial equilibrium. -/
theorem plastic_stresses_satisfy_equilibrium (r c Y srP stP : ℝ) (hr : 0 < r) (hc : 0 < c) (hY : 0 < Y)
    (esrP : srP = (-2) * Y / 3 - 2 * Y * log (c / r))
    (estP : stP = Y / 3 - 2 * Y * log (c / r)) :
    deriv (fun r ↦ (-2) * Y / 3 - 2 * Y * log (c / r)) r + 2 * (srP - stP) / r = 0 := by
  subst estP esrP
  have hder : HasDerivAt (fun r ↦ (-2) * Y / 3 - 2 * Y * log (c / r)) _ r :=
    ((((hasDerivAt_const _ c).fun_div (hasDerivAt_id' _) (by positivity)).log (by positivity)).const_mul (2 * Y)).const_sub ((-2) * Y / 3)
  rw [hder.deriv]
  field_simp
  ring

/-- For the given radial and hoop stresses of the plastic shell, the pressure is 2Y·ln(c/r). -/
theorem plastic_pressure_eq_log (r c Y srP stP : ℝ) (hr : 0 < r) (hc : 0 < c) (hY : 0 < Y)
    (esrP : srP = (-2) * Y / 3 - 2 * Y * log (c / r))
    (estP : stP = Y / 3 - 2 * Y * log (c / r)) :
    (-(srP + 2 * stP)) / 3 = 2 * Y * log (c / r) := by
  subst estP esrP
  ring

/-- At fixed c and Y, the derivative of the radius c·exp(−P/(2Y)) with respect to the transition pressure P is −c·exp(−P/(2Y))/(2Y). -/
theorem deriv_transformed_radius_transition_pressure (c Y P : ℝ) (hc : 0 < c) (hY : 0 < Y) (hP : 0 < P) :
    deriv (fun P ↦ c * exp ((-P) / (2 * Y))) P = (-c) * exp ((-P) / (2 * Y)) / (2 * Y) := by
  have hder : HasDerivAt (fun P ↦ c * exp ((-P) / (2 * Y))) _ P :=
    ((hasDerivAt_id' _).fun_neg.div_const (2 * Y)).exp.const_mul c
  rw [hder.deriv]
  ring

end StressesAndTransformedZoneUnderAn
